import Mathlib

/-!
# Atomic Green's function and self-energy of the Hubbard model

One site of the Hubbard model, without hopping or magnetic field, is in grand canonical equilibrium. U > 0 is the on-site repulsion, mu the chemical potential measured from the orbital energy, n the occupation per spin, and z the energy measured from mu. In the theorems all quantities are real, and the parameters z, mu and n are positive.

The one-electron Green's function is taken as given: Gat = (1−n)/(z+mu) + n/(z+mu−U), with poles at the lower and upper Hubbard levels, −mu and U−mu. Sig = U·n + U²·n(1−n)/(z−z0), with z0 = U(1−n)−mu, is the self-energy, including the Hartree shift U·n. Dyson's equation reads 1/Gat = z+mu−Sig. Gh and Sh are the Green's function and the self-energy at half filling, where n = 1/2 and mu = U/2.
-/

open Real

namespace AtomicGreenSFunctionAndSelf

/-- Away from its poles, the atomic Green's function satisfies the closed equation of motion (z + mu)·Gat = 1 + U·n/(z + mu − U). -/
theorem green_function_satisfies_equation_of_motion (z mu U n Gat : ℝ) (hz : 0 < z) (hmu : 0 < mu) (hU : 0 < U) (hn : 0 < n)
    (hne : z + mu - U ≠ 0) (eGat : Gat = (1 - n) / (z + mu) + n / (z + mu - U)) :
    (z + mu) * Gat = 1 + U * n / (z + mu - U) := by
  subst eGat
  field_simp
  ring

/-- Over the common denominator (z + mu)(z + mu − U), the atomic Green's function has the numerator z − z0, where z0 = U(1 − n) − mu. -/
theorem green_function_factored_form (z mu U n Gat z0 : ℝ) (hz : 0 < z) (hmu : 0 < mu) (hU : 0 < U) (hn : 0 < n)
    (hne : z + mu - U ≠ 0) (hne1 : (z + mu) * (z + mu - U) ≠ 0)
    (eGat : Gat = (1 - n) / (z + mu) + n / (z + mu - U)) (ez0 : z0 = U * (1 - n) - mu) :
    Gat = (z - z0) / ((z + mu) * (z + mu - U)) := by
  subst ez0 eGat
  field_simp
  ring

/-- Where Gat is finite and nonzero, the self-energy z + mu − 1/Gat from Dyson's equation equals the Hartree shift U·n plus the pole term U²·n(1 − n)/(z + mu − U(1 − n)). -/
theorem dyson_equation_gives_atomic_self_energy (z mu U n Gat Sig : ℝ) (hz : 0 < z) (hmu : 0 < mu) (hU : 0 < U) (hn : 0 < n)
    (hne : z + mu - U ≠ 0) (hne1 : z + mu - U * (1 - n) ≠ 0) (hne2 : Gat ≠ 0)
    (eGat : Gat = (1 - n) / (z + mu) + n / (z + mu - U))
    (eSig : Sig = U * n + U ^ 2 * n * (1 - n) / (z + mu - U * (1 - n))) :
    z + mu - 1 / Gat = Sig := by
  subst eSig eGat
  grind

/-- Away from its pole, the self-energy equals U·n·(z + mu)/(z + mu − U(1 − n)). -/
theorem self_energy_as_single_fraction (z mu U n Sig : ℝ) (hz : 0 < z) (hmu : 0 < mu) (hU : 0 < U) (hn : 0 < n)
    (hne : z + mu - U * (1 - n) ≠ 0)
    (eSig : Sig = U * n + U ^ 2 * n * (1 - n) / (z + mu - U * (1 - n))) :
    Sig = U * n * (z + mu) / (z + mu - U * (1 - n)) := by
  subst eSig
  field_simp
  ring

/-- For n ≠ 1, the pole weight 1/(1 − dSig/dz), evaluated at the lower Hubbard level z = −mu, equals 1 − n. -/
theorem lower_level_weight_from_self_energy_slope (mu U n : ℝ) (hmu : 0 < mu) (hU : 0 < U) (hn : 0 < n)
    (hne : 1 - deriv (fun z ↦ U * n + U ^ 2 * n * (1 - n) / (z + mu - U * (1 - n))) (-mu) ≠ 0)
    (hne1 : (-mu) + mu - U * (1 - n) ≠ 0) :
    1 / (1 - deriv (fun z ↦ U * n + U ^ 2 * n * (1 - n) / (z + mu - U * (1 - n))) (-mu)) = 1 - n := by
  have hder : HasDerivAt (fun z ↦ U * n + U ^ 2 * n * (1 - n) / (z + mu - U * (1 - n))) _ (-mu) :=
    ((hasDerivAt_const _ (U ^ 2 * n * (1 - n))).fun_div (((hasDerivAt_id' _).add_const mu).sub_const (U * (1 - n))) (by positivity)).const_add (U * n)
  rw [hder.deriv]
  grind

/-- The pole weight 1/(1 − dSig/dz), evaluated at the upper Hubbard level z = U − mu, equals n. -/
theorem upper_level_weight_from_self_energy_slope (mu U n : ℝ) (hmu : 0 < mu) (hU : 0 < U) (hn : 0 < n)
    (hne : 1 - deriv (fun z ↦ U * n + U ^ 2 * n * (1 - n) / (z + mu - U * (1 - n))) (U - mu) ≠ 0)
    (hne1 : U - mu + mu - U * (1 - n) ≠ 0) :
    1 / (1 - deriv (fun z ↦ U * n + U ^ 2 * n * (1 - n) / (z + mu - U * (1 - n))) (U - mu)) = n := by
  have hder : HasDerivAt (fun z ↦ U * n + U ^ 2 * n * (1 - n) / (z + mu - U * (1 - n))) _ (U - mu) :=
    ((hasDerivAt_const _ (U ^ 2 * n * (1 - n))).fun_div (((hasDerivAt_id' _).add_const mu).sub_const (U * (1 - n))) (by positivity)).const_add (U * n)
  rw [hder.deriv]
  grind

/-- With n = 1/2 and mu = U/2, the atomic self-energy reduces to Sh = U/2 + U²/(4z). -/
theorem self_energy_at_half_filling (z U Sh : ℝ) (hz : 0 < z) (hU : 0 < U) (hne : z + U / 2 - U * (1 - 1 / 2) ≠ 0)
    (eSh : Sh = U / 2 + U ^ 2 / (4 * z)) :
    U * (1 / 2) + U ^ 2 * (1 / 2) * (1 - 1 / 2) / (z + U / 2 - U * (1 - 1 / 2)) = Sh := by
  subst eSh
  ring

/-- Away from the poles, the half-filled Green's function Gh = z/(z² − U²/4) and the self-energy Sh = U/2 + U²/(4z) satisfy Dyson's equation, z + U/2 − 1/Gh = Sh. -/
theorem dyson_equation_at_half_filling (z U Gh Sh : ℝ) (hz : 0 < z) (hU : 0 < U) (hne : z ^ 2 - U ^ 2 / 4 ≠ 0) (hne1 : Gh ≠ 0)
    (eGh : Gh = z / (z ^ 2 - U ^ 2 / 4)) (eSh : Sh = U / 2 + U ^ 2 / (4 * z)) :
    z + U / 2 - 1 / Gh = Sh := by
  subst eSh eGh
  field_simp
  ring

/-- Away from its poles, the half-filled Green's function z/(z² − U²/4) changes sign when z is replaced by −z. -/
theorem half_filled_green_function_is_odd (z U Gh : ℝ) (hz : 0 < z) (hU : 0 < U) (hne : z ^ 2 - U ^ 2 / 4 ≠ 0)
    (hne1 : (-z) ^ 2 - U ^ 2 / 4 ≠ 0) (eGh : Gh = z / (z ^ 2 - U ^ 2 / 4)) :
    (-z) / ((-z) ^ 2 - U ^ 2 / 4) = -Gh := by
  subst eGh
  ring

/-- The expression ω/(ω² + U²/4), the modulus of the half-filled Green's function at imaginary energy iω with ω > 0, takes the value 1/U at ω = U/2. -/
theorem imaginary_axis_modulus_at_half_repulsion (U : ℝ) (hU : 0 < U) :
    U / 2 / ((U / 2) ^ 2 + U ^ 2 / 4) = 1 / U := by
  field_simp
  ring

/-- For n = 1/2 and a positive chemical potential mu ≠ U, the atomic Green's function at z = 0 equals (U/2 − mu)/(mu·(U − mu)). -/
theorem green_function_at_zero_energy_for_occupation_one_half (mu U : ℝ) (hmu : 0 < mu) (hU : 0 < U) (hne : 0 + mu ≠ 0) (hne1 : 0 + mu - U ≠ 0)
    (hne2 : mu * (U - mu) ≠ 0) :
    (1 - 1 / 2) / (0 + mu) + 1 / 2 / (0 + mu - U) = (U / 2 - mu) / (mu * (U - mu)) := by
  grind

end AtomicGreenSFunctionAndSelf
